import Mathlib

/-!
# Voltage profile, current and impedance of a tall capacitor fed at its foot

A tall capacitor has a uniform ohmic electrode of height H and end-to-end resistance R, with capacitance C spread evenly along it. The counter electrode is at zero potential. Sinusoidal current of angular frequency ω enters at the foot; none leaves the tip.

The variable u = x/H is the fractional height: 0 at the foot, 1 at the tip. The voltage and current amplitudes obey dV/du = −RI and dI/du = −iωCV, so d²V/du² = s²V, with dimensionless propagation constant s given by s² = iωRC. With V₀ and I₀ the amplitudes at the foot, the normalized voltage profile is V/V₀ = cosh(s(1 − u))/cosh s. Minus its derivative with respect to u is RI/V₀, and the impedance is Z = V₀/I₀.

For sinusoidal drive s is complex; the theorems treat this profile for real s > 0.
-/

open Real

namespace VoltageProfileCurrentAndImpedanceOf

/-- For real s > 0, one plus the slope of the normalized voltage profile at u = 1 equals one. That is, the slope vanishes at the tip, which is the condition that no current leaves there. -/
theorem voltage_slope_vanishes_at_tip (s : ℝ) (hs : 0 < s) :
    1 + deriv (fun u ↦ cosh (s * (1 - u)) / cosh s) 1 = 1 := by
  have hder : HasDerivAt (fun u ↦ cosh (s * (1 - u)) / cosh s) _ 1 :=
    (((hasDerivAt_id' _).const_sub 1).const_mul s).cosh.div_const (cosh s)
  rw [hder.deriv]
  norm_num

/-- For real s > 0 and u > 0, minus the derivative of the normalized voltage profile with respect to u, which represents the scaled current RI/V₀, equals s·sinh(s(1 − u))/cosh s. -/
theorem current_profile_from_voltage_slope (u s : ℝ) (hu : 0 < u) (hs : 0 < s) :
    -deriv (fun u ↦ cosh (s * (1 - u)) / cosh s) u = s * sinh (s * (1 - u)) / cosh s := by
  have hder : HasDerivAt (fun u ↦ cosh (s * (1 - u)) / cosh s) _ u :=
    (((hasDerivAt_id' _).const_sub 1).const_mul s).cosh.div_const (cosh s)
  rw [hder.deriv]
  ring

/-- For real s > 0 and a nonzero slope of the normalized voltage profile at the foot u = 0, minus the reciprocal of that slope, which represents Z/R, equals cosh s/(s·sinh s). -/
theorem scaled_foot_impedance_eq_coth_div_s (s : ℝ) (hs : 0 < s) (hne : deriv (fun u ↦ cosh (s * (1 - u)) / cosh s) 0 ≠ 0) :
    (-1) / deriv (fun u ↦ cosh (s * (1 - u)) / cosh s) 0 = cosh s / (s * sinh s) := by
  have hder : HasDerivAt (fun u ↦ cosh (s * (1 - u)) / cosh s) _ 0 :=
    (((hasDerivAt_id' _).const_sub 1).const_mul s).cosh.div_const (cosh s)
  rw [hder.deriv]
  field_simp
  ring

end VoltageProfileCurrentAndImpedanceOf
